import Mathlib

/-!
# Resonant activation of a tunnel diode: static barrier and kinetic switching time

A tunnel diode's voltage V diffuses under thermal noise, with diffusion coefficient D, on a linear potential ramp. V = 0 is reflecting, and the diode switches on first reaching V = W. The barrier flips randomly between a high and a low value, initially equally likely. Times are in units of W²/D, rates in units of D/W².

Here x = V/W, v is a static barrier's height in units of the thermal energy, and phi = (exp(v·x) − 1)/v is minus the x-derivative of the mean switching time from x over that barrier.

The flipping rate in each direction is gg. The escape rates kp and kq are the reciprocal mean switching times from x = 0 over the static high and low barriers. Tk is the mean switching time in the kinetic approximation, which for large barriers keeps only these three rates; its formula is a premise.
-/

open Real

namespace ResonantActivationOfATunnelDiode

/-- For x > 0 and a static barrier v > 0, the function phi = (exp(v·x) − 1)/v satisfies d(phi)/dx − v·phi = 1. -/
theorem static_ramp_function_solves_first_order_ode (x v phi : ℝ) (hx : 0 < x) (hv : 0 < v) (ephi : phi = (exp (v * x) - 1) / v) :
    deriv (fun x ↦ (exp (v * x) - 1) / v) x - v * phi = 1 := by
  subst ephi
  have hder : HasDerivAt (fun x ↦ (exp (v * x) - 1) / v) _ x :=
    (((hasDerivAt_id' _).const_mul v).exp.sub_const 1).div_const v
  rw [hder.deriv]
  field_simp
  ring

/-- For positive rates, the kinetic switching time Tk = (2·gg + (kp + kq)/2)/(kp·kq + gg·(kp + kq)) equals T₀·(1 + gg/γ₂)/(1 + gg/γ₁). Here T₀ = (1/kp + 1/kq)/2 is the average of the two static switching times, and the crossover rates are γ₁ = 1/(1/kp + 1/kq) and γ₂ = (kp + kq)/4. -/
theorem kinetic_switching_time_factors_with_two_crossover_rates (gg kp kq Tk : ℝ) (hgg : 0 < gg) (hkp : 0 < kp) (hkq : 0 < kq)
    (eTk : Tk = (2 * gg + (kp + kq) / 2) / (kp * kq + gg * (kp + kq))) :
    Tk = (1 / kp + 1 / kq) / 2 * (1 + 4 * gg / (kp + kq)) / (1 + gg * (1 / kp + 1 / kq)) := by
  subst eTk
  field_simp
  ring

end ResonantActivationOfATunnelDiode
